import Mathlib

/-!
# Energy correlations in a Kipnis–Marchioro–Presutti chain between two heat reservoirs

Classical oscillators with energies eᵢ occupy sites 1,…,LL−1 between reservoirs of mean energies ta and tb (k_B times temperature). Neighbours randomly redistribute their pair energy uniformly (Kipnis–Marchioro–Presutti rule). The stationary mean energy mᵢ drops by gs = (ta−tb)/LL per site.

Write ⟨eᵢeⱼ⟩ (i<j) and ⟨eᵢ²⟩/2 (i=j) as mᵢmⱼ+Cᵢⱼ. Their evolution operator, per unit event rate, turns mᵢmⱼ into the sources −gs²/6 for neighbours and 2gs²/3 on the diagonal. The trial function AA·i(LL−j)+BB·δᵢⱼ cancels these when AA and BB equal As = gs²/(LL+1) and Bs = gs²·LL/(2(LL+1)). Stationary Cᵢⱼ is then this function minus Bs·hᵢⱼ, where hᵢⱼ is a probability between 0 and (u+v)/LL, with u = i and v = LL−j. The symbol z is a site index. Correlations add V = 2∑Cᵢⱼ (over i≤j) to the total energy's variance. The theorems verify algebraic steps of this derivation.
-/

open Real

namespace EnergyCorrelationsInAKipnisMarchioro

/-- The expression for the evolution operator acting on the trial function at the neighbouring pair (z, z+1) equals (4·BB − AA·(LL−1))/6, independently of z. -/
theorem evolution_operator_on_trial_function_neighbours (z LL AA BB : ℝ) (hz : 0 < z) (hLL : 0 < LL) (hAA : 0 < AA) (hBB : 0 < BB) :
    (AA * (z - 1) * (LL - (z + 1)) + AA * z * (LL - (z + 2)) - 2 * (AA * z * (LL - (z + 1)))) / 2 + (AA * z * (LL - z) + AA * (z + 1) * (LL - (z + 1)) + 2 * BB - 2 * (AA * z * (LL - (z + 1)))) / 3 = (4 * BB - AA * (LL - 1)) / 6 := by
  ring

/-- The expression for the evolution operator acting on the trial function at the diagonal point (z, z) equals −(AA·(LL+2) + 2·BB)/3, independently of z. -/
theorem evolution_operator_on_trial_function_diagonal (z LL AA BB : ℝ) (hz : 0 < z) (hLL : 0 < LL) (hAA : 0 < AA) (hBB : 0 < BB) :
    (AA * (z - 1) * (LL - (z - 1)) + AA * (z - 1) * (LL - z) + AA * z * (LL - (z + 1)) + AA * (z + 1) * (LL - (z + 1)) + 2 * BB - 4 * (AA * z * (LL - z) + BB)) / 3 = (-(AA * (LL + 2) + 2 * BB)) / 3 := by
  ring

/-- The coefficients As and Bs satisfy 4·Bs − As·(LL−1) = gs², the condition for cancelling the source at neighbouring sites. -/
theorem coefficients_satisfy_neighbour_stationarity_condition (LL ta tb gs As Bs : ℝ) (hLL : 0 < LL) (hta : 0 < ta) (htb : 0 < tb)
    (egs : gs = (ta - tb) / LL) (eAs : As = gs ^ 2 / (LL + 1))
    (eBs : Bs = gs ^ 2 * LL / (2 * (LL + 1))) :
    4 * Bs - As * (LL - 1) = gs ^ 2 := by
  subst eBs eAs egs
  field_simp
  ring

/-- The coefficients As and Bs satisfy As·(LL+2) + 2·Bs = 2·gs², the condition for cancelling the source on the diagonal. -/
theorem coefficients_satisfy_diagonal_stationarity_condition (LL ta tb gs As Bs : ℝ) (hLL : 0 < LL) (hta : 0 < ta) (htb : 0 < tb)
    (egs : gs = (ta - tb) / LL) (eAs : As = gs ^ 2 / (LL + 1))
    (eBs : Bs = gs ^ 2 * LL / (2 * (LL + 1))) :
    As * (LL + 2) + 2 * Bs = 2 * gs ^ 2 := by
  subst eBs eAs egs
  field_simp
  ring

/-- The position-dependent factor (u/LL)(v/LL) − (u/LL + v/LL)/(2·LL) in the lower bound on the energy covariance of two distinct sites equals (u(v−1) + v(u−1))/(2·LL²). -/
theorem covariance_lower_bound_factor_over_common_denominator (u v LL : ℝ) (hu : 0 < u) (hv : 0 < v) (hLL : 0 < LL) :
    u / LL * (v / LL) - (u / LL + v / LL) / (2 * LL) = (u * (v - 1) + v * (u - 1)) / (2 * LL ^ 2) := by
  ring

/-- The upper bound on V, twice the summed trial function with the sum of i(LL−j) entered as (LL+2)(LL+1)·LL·(LL−1)/24, simplifies to (ta−tb)²·((LL−1)/LL)·((LL+2)/12 + 1/(LL+1)). -/
theorem excess_variance_upper_bound_closed_form (LL ta tb gs As Bs : ℝ) (hLL : 0 < LL) (hta : 0 < ta) (htb : 0 < tb)
    (egs : gs = (ta - tb) / LL) (eAs : As = gs ^ 2 / (LL + 1))
    (eBs : Bs = gs ^ 2 * LL / (2 * (LL + 1))) :
    2 * As * (LL + 2) * (LL + 1) * LL * (LL - 1) / 24 + 2 * Bs * (LL - 1) = (ta - tb) ^ 2 * (LL - 1) / LL * ((LL + 2) / 12 + 1 / (LL + 1)) := by
  subst eBs eAs egs
  field_simp
  ring

/-- The gap between the upper and lower bounds on V, entered as 2·Bs·(LL²−1)/3, equals (ta−tb)²·(LL−1)/(3·LL). -/
theorem excess_variance_gap_between_bounds_closed_form (LL ta tb gs Bs : ℝ) (hLL : 0 < LL) (hta : 0 < ta) (htb : 0 < tb)
    (egs : gs = (ta - tb) / LL) (eBs : Bs = gs ^ 2 * LL / (2 * (LL + 1))) :
    2 * Bs * (LL ^ 2 - 1) / 3 = (ta - tb) ^ 2 * (LL - 1) / (3 * LL) := by
  subst eBs egs
  field_simp
  ring

end EnergyCorrelationsInAKipnisMarchioro
